import Mathlib

/-!
# Nucleation counts in a gap between absorbing lines

Pt adatoms arrive at a constant rate F per area on an Al₂O₃ gap between two parallel, absorbing Pt lines and diffuse with coefficient D. Desorption, losses to nucleation and islands acting as sinks are neglected. At steady adatom density c, nuclei form at the rate K·D·cⁱ⁺¹ per area, where i is the critical size: a cluster of i + 1 atoms is stable.

Two runs with gap widths w₁ and w₂ and the same F, gap length L and duration t record n1 and n2 nucleation events, taken as independent Poisson counts. r is the width ratio w₂/w₁, and i is estimated as (log(n2/n1)/log r − 3)/2. For i = 1, k is the ratio K/D, and m1 and m2 are F²·w₁⁵·L·t/120 and F²·w₂⁵·L·t/120, so the expected counts are k·m1 and k·m2.
-/

open Real

namespace NucleationCountsInAGapBetween

/-- First-order error propagation, with n1 and n2 as the variances of the two counts, gives the estimated critical size the variance (1/n1 + 1/n2)/(4 (log r)²). -/
theorem critical_size_variance_from_counts (n1 n2 r : ℝ) (hn1 : 0 < n1) (hn2 : 0 < n2) (hr : 0 < r) (hne : log r ≠ 0)
    (hne1 : 4 * (log r) ^ 2 ≠ 0) :
    (deriv (fun n1 ↦ (log (n2 / n1) / log r - 3) / 2) n1) ^ 2 * n1 + (deriv (fun n2 ↦ (log (n2 / n1) / log r - 3) / 2) n2) ^ 2 * n2 = (1 / n1 + 1 / n2) / (4 * (log r) ^ 2) := by
  have hder1 : HasDerivAt (fun n1 ↦ (log (n2 / n1) / log r - 3) / 2) _ n1 :=
    (((((hasDerivAt_const _ n2).fun_div (hasDerivAt_id' _) (by positivity)).log (by positivity)).div_const (log r)).sub_const 3).div_const 2
  have hder2 : HasDerivAt (fun n2 ↦ (log (n2 / n1) / log r - 3) / 2) _ n2 :=
    (((((hasDerivAt_id' _).div_const n1).log (by positivity)).div_const (log r)).sub_const 3).div_const 2
  rw [hder1.deriv, hder2.deriv]
  field_simp
  ring

/-- The derivative with respect to k of the Poisson log-likelihood of the two counts, written without its terms in the counts alone, is (n1 + n2)/k − (m1 + m2). -/
theorem deriv_poisson_log_likelihood (n1 n2 k m1 m2 : ℝ) (hn1 : 0 < n1) (hn2 : 0 < n2) (hk : 0 < k) (hm1 : 0 < m1)
    (hm2 : 0 < m2) :
    deriv (fun k ↦ n1 * log (k * m1) - k * m1 + n2 * log (k * m2) - k * m2) k = (n1 + n2) / k - (m1 + m2) := by
  have hder : HasDerivAt (fun k ↦ n1 * log (k * m1) - k * m1 + n2 * log (k * m2) - k * m2) _ k :=
    ((((((hasDerivAt_id' _).mul_const m1).log (by positivity)).const_mul n1).fun_sub ((hasDerivAt_id' _).mul_const m1)).fun_add ((((hasDerivAt_id' _).mul_const m2).log (by positivity)).const_mul n2)).fun_sub ((hasDerivAt_id' _).mul_const m2)
  rw [hder.deriv]
  field_simp
  ring

end NucleationCountsInAGapBetween
